import Mathlib

/-!
# A bridge network for heat conduction through a through-silicon via

Steady heat conduction through half a through-silicon via cell, with adiabatic sides and end faces at scaled temperatures 1 and 0, is modelled as a bridge network. Two paths run from hot to cold: pad then via (conductances a, b), and oxide layer then silicon (conductances cc, d). The liner joins their middle nodes with conductance g = 2πrHh/3 (via radius r, half-cell height H, liner conductance per area h). All conductances are positive. For scaled node temperatures x (metal) and y (outside), the dissipation is

D = a(1−x)²+bx²+cc(1−y)²+dy²+g(x−y)².

The values of x and y solving the node heat balances are th1 and th2, with denominator Del = (a+b)(cc+d)+g·Sm, where Sm = a+b+cc+d. GN is the network conductance, Gadi the conductance with an insulating wall between the paths, and Giso that with the nodes shorted by a conducting plane. Finally, gs = (a+b)(cc+d)/Sm.
-/

open Real

namespace ABridgeNetworkForHeatConduction

/-- Half the derivative of the dissipation D with respect to the metal node temperature x is (a+b+g)x − gy − a, the net heat flow out of that node. -/
theorem half_deriv_dissipation_eq_metal_node_outflow (a b cc d g x y : ℝ) (ha : 0 < a) (hb : 0 < b) (hcc : 0 < cc) (hd : 0 < d) (hg : 0 < g) :
    deriv (fun x ↦ a * (1 - x) ^ 2 + b * x ^ 2 + cc * (1 - y) ^ 2 + d * y ^ 2 + g * (x - y) ^ 2) x / 2 = (a + b + g) * x - g * y - a := by
  have hder : HasDerivAt (fun x ↦ a * (1 - x) ^ 2 + b * x ^ 2 + cc * (1 - y) ^ 2 + d * y ^ 2 + g * (x - y) ^ 2) _ x :=
    (((((((hasDerivAt_id' _).const_sub 1).fun_pow 2).const_mul a).fun_add (((hasDerivAt_id' _).fun_pow 2).const_mul b)).add_const (cc * (1 - y) ^ 2)).add_const (d * y ^ 2)).fun_add ((((hasDerivAt_id' _).sub_const y).fun_pow 2).const_mul g)
  rw [hder.deriv]
  ring

/-- Half the derivative of the dissipation D with respect to the temperature y of the oxide–silicon node is (cc+d+g)y − gx − cc, the net heat flow out of that node. -/
theorem half_deriv_dissipation_eq_outer_node_outflow (a b cc d g x y : ℝ) (ha : 0 < a) (hb : 0 < b) (hcc : 0 < cc) (hd : 0 < d) (hg : 0 < g) :
    deriv (fun y ↦ a * (1 - x) ^ 2 + b * x ^ 2 + cc * (1 - y) ^ 2 + d * y ^ 2 + g * (x - y) ^ 2) y / 2 = (cc + d + g) * y - g * x - cc := by
  have hder : HasDerivAt (fun y ↦ a * (1 - x) ^ 2 + b * x ^ 2 + cc * (1 - y) ^ 2 + d * y ^ 2 + g * (x - y) ^ 2) _ y :=
    ((((((hasDerivAt_id' _).const_sub 1).fun_pow 2).const_mul cc).const_add (a * (1 - x) ^ 2 + b * x ^ 2)).fun_add (((hasDerivAt_id' _).fun_pow 2).const_mul d)).fun_add ((((hasDerivAt_id' _).const_sub x).fun_pow 2).const_mul g)
  rw [hder.deriv]
  ring

/-- At the node temperatures th1 and th2, the dissipation D equals the network conductance GN. -/
theorem dissipation_at_balance_eq_network_conductance (a b cc d g Sm Del GN th1 th2 : ℝ) (ha : 0 < a) (hb : 0 < b) (hcc : 0 < cc) (hd : 0 < d)
    (hg : 0 < g) (eSm : Sm = a + b + cc + d) (eDel : Del = (a + b) * (cc + d) + g * Sm)
    (eGN : GN = (a * b * (cc + d) + cc * d * (a + b) + g * (a + cc) * (b + d)) / Del)
    (eth1 : th1 = (a * (cc + d) + g * (a + cc)) / Del)
    (eth2 : th2 = (cc * (a + b) + g * (a + cc)) / Del) :
    a * (1 - th1) ^ 2 + b * th1 ^ 2 + cc * (1 - th2) ^ 2 + d * th2 ^ 2 + g * (th1 - th2) ^ 2 = GN := by
  subst eth2 eth1 eGN eDel eSm
  field_simp
  ring

/-- With the bridge cut (g = 0), the formula for the network conductance gives Gadi = ab/(a+b) + cc·d/(cc+d), the conductance of the two series paths in parallel. -/
theorem network_conductance_with_cut_bridge_eq_adiabatic (a b cc d Gadi : ℝ) (ha : 0 < a) (hb : 0 < b) (hcc : 0 < cc) (hd : 0 < d)
    (hne : (a + b) * (cc + d) + 0 * (a + b + cc + d) ≠ 0)
    (eGadi : Gadi = a * b / (a + b) + cc * d / (cc + d)) :
    (a * b * (cc + d) + cc * d * (a + b) + 0 * (a + cc) * (b + d)) / ((a + b) * (cc + d) + 0 * (a + b + cc + d)) = Gadi := by
  subst eGadi
  field_simp
  ring

/-- The conducting-plane conductance Giso minus the insulating-wall conductance Gadi equals (a·d − b·cc)² divided by (a+b)(cc+d)·Sm. -/
theorem isothermal_sub_adiabatic_conductance_eq (a b cc d Gadi Sm Giso : ℝ) (ha : 0 < a) (hb : 0 < b) (hcc : 0 < cc) (hd : 0 < d)
    (eGadi : Gadi = a * b / (a + b) + cc * d / (cc + d)) (eSm : Sm = a + b + cc + d)
    (eGiso : Giso = (a + cc) * (b + d) / Sm) :
    Giso - Gadi = (a * d - b * cc) ^ 2 / ((a + b) * (cc + d) * Sm) := by
  subst eGiso eSm eGadi
  field_simp
  ring

/-- The network conductance GN equals the insulating-wall conductance Gadi plus the fraction g/(g+gs) of the gap Giso − Gadi. -/
theorem network_conductance_interpolates_adiabatic_and_isothermal (a b cc d g Sm Del GN Gadi Giso gs : ℝ) (ha : 0 < a) (hb : 0 < b) (hcc : 0 < cc)
    (hd : 0 < d) (hg : 0 < g) (eSm : Sm = a + b + cc + d)
    (eDel : Del = (a + b) * (cc + d) + g * Sm)
    (eGN : GN = (a * b * (cc + d) + cc * d * (a + b) + g * (a + cc) * (b + d)) / Del)
    (eGadi : Gadi = a * b / (a + b) + cc * d / (cc + d))
    (eGiso : Giso = (a + cc) * (b + d) / Sm) (egs : gs = (a + b) * (cc + d) / Sm) :
    GN = Gadi + g / (g + gs) * (Giso - Gadi) := by
  subst egs eGiso eGadi eGN eDel eSm
  field_simp
  ring

end ABridgeNetworkForHeatConduction
